import Mathlib

/-!
# Fast and slow times in catalysis through a complex

A catalyst C binds a substrate S reversibly, and the complex CS releases the product P and the free catalyst: C + S ⇌ CS → C + P. The mixture is uniform, at constant volume and temperature, with mass-action rates. Each catalyst binds one substrate, the second step is irreversible, and the product does not bind. At the start there is no complex.

The rate constants are kf for binding, kb for unbinding and k2 for product formation. The concentrations are cat for all catalyst, free and bound, fs for free substrate at the start, and tot for free substrate plus complex at a given moment. cfr is the complex concentration at the moment time after the start if free substrate stays at fs. Further, Ks = (kb + k2)/kf, Ls = k2/kf and bs = cat + Ks + tot.
-/

open Real

namespace FastAndSlowTimesInCatalysis

/-- With free substrate held at its starting concentration, the exponential build-up of the complex satisfies the mass-action rate equation for binding, unbinding and product formation. -/
theorem complex_buildup_satisfies_rate_equation_at_constant_substrate (kf kb k2 cat fs time Ks cfr : ℝ) (hkf : 0 < kf) (hkb : 0 < kb) (hk2 : 0 < k2)
    (hcat : 0 < cat) (hfs : 0 < fs) (htime : 0 < time) (eKs : Ks = (kb + k2) / kf)
    (ecfr : cfr = cat * fs / (fs + Ks) * (1 - exp ((-kf) * (fs + Ks) * time))) :
    deriv (fun time ↦ cat * fs / (fs + (kb + k2) / kf) * (1 - exp ((-kf) * (fs + (kb + k2) / kf) * time))) time = kf * (cat - cfr) * fs - (kb + k2) * cfr := by
  subst ecfr eKs
  have hder : HasDerivAt (fun time ↦ cat * fs / (fs + (kb + k2) / kf) * (1 - exp ((-kf) * (fs + (kb + k2) / kf) * time))) _ time :=
    (((hasDerivAt_id' _).const_mul ((-kf) * (fs + (kb + k2) / kf))).exp.const_sub 1).const_mul (cat * fs / (fs + (kb + k2) / kf))
  rw [hder.deriv]
  field_simp
  ring

/-- The build-up time of the complex, 1/(kf·(fs + Ks)), divided by the substrate consumption time, taken as starting concentration over starting quasi-steady-state rate, equals Ls·cat/(fs + Ks)². -/
theorem ratio_of_buildup_time_to_substrate_consumption_time (kf kb k2 cat fs Ks Ls : ℝ) (hkf : 0 < kf) (hkb : 0 < kb) (hk2 : 0 < k2) (hcat : 0 < cat)
    (hfs : 0 < fs) (eKs : Ks = (kb + k2) / kf) (eLs : Ls = k2 / kf) :
    1 / (kf * (fs + Ks)) / (fs / (k2 * cat * fs / (fs + Ks))) = Ls / (fs + Ks) * cat / (fs + Ks) := by
  subst eLs eKs
  field_simp

/-- The discriminant of the quadratic for the steady complex concentration at given total substrate equals the square of tot + Ks − cat plus 4·Ks·cat. -/
theorem discriminant_of_steady_complex_quadratic_as_sum (kf kb k2 cat tot Ks bs : ℝ) (hkf : 0 < kf) (hkb : 0 < kb) (hk2 : 0 < k2)
    (hcat : 0 < cat) (htot : 0 < tot) (eKs : Ks = (kb + k2) / kf) (ebs : bs = cat + Ks + tot) :
    bs ^ 2 - 4 * cat * tot = (tot + Ks - cat) ^ 2 + 4 * Ks * cat := by
  subst ebs eKs
  ring

/-- The quadratic polynomial whose roots are the decay constants of the rate equations linearised near complete conversion has the value −k2·kb at k2. -/
theorem decay_constant_polynomial_at_k2 (kf kb k2 cat Ks : ℝ) (hkf : 0 < kf) (hkb : 0 < kb) (hk2 : 0 < k2) (hcat : 0 < cat)
    (eKs : Ks = (kb + k2) / kf) :
    k2 ^ 2 - kf * (cat + Ks) * k2 + kf * k2 * cat = (-k2) * kb := by
  subst eKs
  field_simp
  ring

end FastAndSlowTimesInCatalysis
